import Mathlib

/-!
# Inversion of a polarization law and the strain gradient in a silicon guide

The bulk second-order susceptibility χ⁽²⁾ of strained silicon is constrained by inversion symmetry, and its leading term is proportional to the strain gradient.

In the first theorem, x is the electric field along one axis and P(x) = p1·x + p2·x² is the polarization, with p1 = ε₀χ⁽¹⁾ and p2 = ε₀χ⁽²⁾. Inversion reverses both field and polarization, turning P(x) into −P(−x).

In the second theorem, a silicon guide of height H occupies −H/2 ≤ y ≤ H/2, and z = 2y/H is the scaled height, so d/dy = (2/H)·d/dz and the top face is at z = 1. One strain component follows the assumed even profile η(z) = es − Ds·(1 − z²). Here es is the strain at both faces, and Ds, a single symbol, is the face strain minus the centre strain. The parameters p1, p2, Ds, es and H are taken positive.
-/

open Real

namespace InversionOfAPolarizationLawAnd

/-- The inverted polarization law −P(−x) has the same slope at zero field as the original law P(x) = p1·x + p2·x². -/
theorem inversion_preserves_linear_response (p1 p2 : ℝ) (hp1 : 0 < p1) (hp2 : 0 < p2) :
    deriv (fun x ↦ -(p1 * (-x) + p2 * (-x) ^ 2)) 0 = deriv (fun x ↦ p1 * x + p2 * x ^ 2) 0 := by
  have hder1 : HasDerivAt (fun x ↦ -(p1 * (-x) + p2 * (-x) ^ 2)) _ 0 :=
    (((hasDerivAt_id' _).fun_neg.const_mul p1).fun_add (((hasDerivAt_id' _).fun_neg.fun_pow 2).const_mul p2)).fun_neg
  have hder2 : HasDerivAt (fun x ↦ p1 * x + p2 * x ^ 2) _ 0 :=
    ((hasDerivAt_id' _).const_mul p1).fun_add (((hasDerivAt_id' _).fun_pow 2).const_mul p2)
  rw [hder1.deriv, hder2.deriv]
  ring

/-- For the parabolic strain profile η(z) = es − Ds·(1 − z²), the strain gradient dη/dy = (2/H)·dη/dz at the top face equals 4·Ds/H. -/
theorem parabolic_strain_gradient_at_top_face (Ds es H : ℝ) (hDs : 0 < Ds) (hes : 0 < es) (hH : 0 < H) :
    2 * deriv (fun z ↦ es - Ds * (1 - z ^ 2)) 1 / H = 4 * Ds / H := by
  have hder : HasDerivAt (fun z ↦ es - Ds * (1 - z ^ 2)) _ 1 :=
    ((((hasDerivAt_id' _).fun_pow 2).const_sub 1).const_mul Ds).const_sub es
  rw [hder.deriv]
  ring

end InversionOfAPolarizationLawAnd
